import Mathlib

/-!
# Mean coverage of a two-site patch in the removal step of an atomic layer etch

A modified SiO₂ layer has N sites per area, each initially holding one removable unit. Ions arrive at uniformly random positions as a Poisson process with fluence D. A hit on an occupied site removes its unit with probability Y₀, and cleared sites stay empty. The dimensionless fluence is x = Y₀D/N.

For a patch of two sites, P2 and P1 are the probabilities that two units and one unit remain. The model's rate equations are dP2/dx = −2·P2 and dP1/dx = 2·P2 − P1. The mean coverage, the expected fraction of occupied sites, is P2 + P1/2.

In a variant, a hit removes the last unit with probability 2gY₀, where 0 < g < 1 and 2gY₀ ≤ 1. Then P2 is unchanged, P1g is the probability that one unit remains, and thg is the mean coverage. For g = 1/2 the yield is proportional to coverage.
-/

open Real

namespace MeanCoverageOfATwoSite

/-- For x > 0, the probability P2 = exp(−2x) that both units remain satisfies dP2/dx = −2·P2. -/
theorem full_patch_probability_satisfies_rate_equation (x P2 : ℝ) (hx : 0 < x) (eP2 : P2 = exp ((-2) * x)) :
    deriv (fun x ↦ exp ((-2) * x)) x = (-2) * P2 := by
  subst eP2
  have hder : HasDerivAt (fun x ↦ exp ((-2) * x)) _ x :=
    ((hasDerivAt_id' _).const_mul (-2)).exp
  rw [hder.deriv]
  ring

/-- For x > 0, the probability P1 = 2·exp(−x) − 2·exp(−2x) that one unit remains satisfies dP1/dx = 2·P2 − P1, with P2 = exp(−2x). -/
theorem one_unit_probability_satisfies_rate_equation (x P1 P2 : ℝ) (hx : 0 < x) (eP1 : P1 = 2 * exp (-x) - 2 * exp ((-2) * x))
    (eP2 : P2 = exp ((-2) * x)) :
    deriv (fun x ↦ 2 * exp (-x) - 2 * exp ((-2) * x)) x = 2 * P2 - P1 := by
  subst eP2 eP1
  have hder : HasDerivAt (fun x ↦ 2 * exp (-x) - 2 * exp ((-2) * x)) _ x :=
    ((hasDerivAt_id' _).fun_neg.exp.const_mul 2).fun_sub (((hasDerivAt_id' _).const_mul (-2)).exp.const_mul 2)
  rw [hder.deriv]
  ring

/-- With P2 = exp(−2x) and P1 = 2·exp(−x) − 2·exp(−2x), the mean coverage P2 + P1/2 equals exp(−x). -/
theorem mean_coverage_is_single_exponential (x P1 P2 : ℝ) (hx : 0 < x) (eP1 : P1 = 2 * exp (-x) - 2 * exp ((-2) * x))
    (eP2 : P2 = exp ((-2) * x)) :
    P2 + P1 / 2 = exp (-x) := by
  subst eP2 eP1
  ring

/-- For x > 0, g > 0 and g ≠ 1, the variant's one-unit probability P1g = [exp(−2gx) − exp(−2x)]/(1 − g) satisfies dP1g/dx = 2·P2 − 2g·P1g, with P2 = exp(−2x). -/
theorem variant_one_unit_probability_satisfies_rate_equation (x g P1g P2 : ℝ) (hx : 0 < x) (hg : 0 < g) (hne : 1 - g ≠ 0)
    (eP1g : P1g = (exp ((-2) * g * x) - exp ((-2) * x)) / (1 - g))
    (eP2 : P2 = exp ((-2) * x)) :
    deriv (fun x ↦ (exp ((-2) * g * x) - exp ((-2) * x)) / (1 - g)) x = 2 * P2 - 2 * g * P1g := by
  subst eP2 eP1g
  have hder : HasDerivAt (fun x ↦ (exp ((-2) * g * x) - exp ((-2) * x)) / (1 - g)) _ x :=
    (((hasDerivAt_id' _).const_mul ((-2) * g)).exp.fun_sub ((hasDerivAt_id' _).const_mul (-2)).exp).div_const (1 - g)
  rw [hder.deriv]
  field_simp
  ring

/-- With P2 = exp(−2x) and P1g = [exp(−2gx) − exp(−2x)]/(1 − g), the variant's mean coverage P2 + P1g/2 equals thg = [exp(−2gx) + (1 − 2g)·exp(−2x)]/[2(1 − g)]. -/
theorem variant_mean_coverage_closed_form (x g P1g P2 thg : ℝ) (hx : 0 < x) (hg : 0 < g) (hne : 1 - g ≠ 0) (hne1 : 2 * (1 - g) ≠ 0)
    (eP1g : P1g = (exp ((-2) * g * x) - exp ((-2) * x)) / (1 - g))
    (eP2 : P2 = exp ((-2) * x))
    (ethg : thg = (exp ((-2) * g * x) + (1 - 2 * g) * exp ((-2) * x)) / (2 * (1 - g))) :
    P2 + P1g / 2 = thg := by
  subst ethg eP2 eP1g
  field_simp
  ring

/-- In the proportional case g = 1/2, the variant's mean coverage reduces to exp(−x). -/
theorem variant_mean_coverage_at_g_half_is_single_exponential (x : ℝ) (hx : 0 < x) :
    (exp ((-2) * (1 / 2) * x) + (1 - 2 * (1 / 2)) * exp ((-2) * x)) / (2 * (1 - 1 / 2)) = exp (-x) := by
  ring

/-- For g = 1/4, the variant's mean coverage equals (2/3)·exp(−x/2) + (1/3)·exp(−2x). -/
theorem variant_mean_coverage_at_g_quarter_is_sum_of_two_exponentials (x : ℝ) (hx : 0 < x) :
    (exp ((-2) * (1 / 4) * x) + (1 - 2 * (1 / 4)) * exp ((-2) * x)) / (2 * (1 - 1 / 4)) = 2 / 3 * exp ((-x) / 2) + 1 / 3 * exp ((-2) * x) := by
  ring

end MeanCoverageOfATwoSite
